import Mathlib

/-!
# Algebraic steps in the Sugano–Shulman decomposition of 10Dq

A metal ion sits at the origin with six identical ligands on the Cartesian x, y, z axes; r² = x²+y²+z². Electrons move independently under a real, octahedrally symmetric Hamiltonian h. Different ligand orbitals neither overlap nor couple. The splitting 10Dq is the energy difference between the metal-like e_g and t₂g orbitals.

For a d orbital and a ligand combination χ of matching symmetry, both normalised, Sx = ⟨d|χ⟩, Hd = ⟨d|h|d⟩, HL = ⟨χ|h|χ⟩ and Hc = ⟨d|h|χ⟩. The gap is Dx = Hd−HL, the covalency parameter is gx = (Sx·HL−Hc)/Dx, and lx = gx+Sx. To leading order in weak mixing, the bonding orbital is χ+gx·d and the antibonding orbital is d−lx·χ. The metal-like level has energy E = Hd+wx; its rise wx is a sum of terms (E·Sx−Hc)²/(E−HL), one per ligand combination. Cx is a constant added to h. Sx, gx, Dx and wx are assumed positive.
-/

open Real

namespace AlgebraicStepsInTheSuganoShulman

/-- The d(x²−y²) polynomial (√3/2)(x²−y²) equals √3/2 times (3x²−r²)/2, which has σ character about the x axis, minus 1/2 times (√3/2)(y²−z²), which has δ character. -/
theorem dx2_y2_resolved_about_x_axis (x y z : ℝ) :
    √3 / 2 * (x ^ 2 - y ^ 2) = √3 / 2 * (3 * x ^ 2 - (x ^ 2 + y ^ 2 + z ^ 2)) / 2 - 1 / 2 * √3 / 2 * (y ^ 2 - z ^ 2) := by
  ring

/-- The d(z²) polynomial (3z²−r²)/2 equals −1/2 times the σ polynomial (3x²−r²)/2 about the x axis, minus √3/2 times the δ polynomial (√3/2)(y²−z²). -/
theorem dz2_resolved_about_x_axis (x y z : ℝ) :
    (3 * z ^ 2 - (x ^ 2 + y ^ 2 + z ^ 2)) / 2 = (-(1 / 2)) * (3 * x ^ 2 - (x ^ 2 + y ^ 2 + z ^ 2)) / 2 - √3 / 2 * √3 / 2 * (y ^ 2 - z ^ 2) := by
  field_simp
  rw [Real.sq_sqrt (by positivity)]
  ring

/-- The leading-order antibonding mixing parameter (Sx·Hd − Hc)/(Hd − HL) equals the covalency parameter plus the overlap, gx + Sx. -/
theorem antibonding_parameter_eq_covalency_plus_overlap (Sx gx Dx HL Hc Hd : ℝ) (hSx : 0 < Sx) (hgx : 0 < gx) (hDx : 0 < Dx) (hne : Hd - HL ≠ 0)
    (eHc : Hc = Sx * HL - gx * Dx) (eHd : Hd = HL + Dx) :
    (Sx * Hd - Hc) / (Hd - HL) = gx + Sx := by
  subst eHd eHc
  field_simp
  ring

/-- With lx = gx + Sx, the expression 1 + 4·lx·gx equals (2·gx + Sx)² + 1 − Sx². -/
theorem mixing_discriminant_in_covalency_and_overlap (Sx gx lx : ℝ) (hSx : 0 < Sx) (hgx : 0 < gx) (elx : lx = gx + Sx) :
    1 + 4 * lx * gx = (2 * gx + Sx) ^ 2 + 1 - Sx ^ 2 := by
  subst elx
  ring

/-- A shift of the energy zero that adds Cx to Hd and HL and Cx·Sx to Hc leaves the covalency parameter gx unchanged. -/
theorem covalency_parameter_independent_of_energy_zero (Sx gx Dx HL Cx Hc Hd : ℝ) (hSx : 0 < Sx) (hgx : 0 < gx) (hDx : 0 < Dx)
    (hne : Hd + Cx - (HL + Cx) ≠ 0) (eHc : Hc = Sx * HL - gx * Dx) (eHd : Hd = HL + Dx) :
    (Sx * (HL + Cx) - (Hc + Cx * Sx)) / (Hd + Cx - (HL + Cx)) = gx := by
  subst eHd eHc
  field_simp
  ring

/-- The term that one ligand combination contributes to the rise of the d level equals the sum of an overlap part Sx²·(Dx + wx), a cross part 2·Sx·gx·Dx and a covalent part gx²·Dx²/(Dx + wx). -/
theorem level_rise_term_eq_overlap_plus_cross_plus_covalent (Sx gx Dx wx HL Hc Hd : ℝ) (hSx : 0 < Sx) (hgx : 0 < gx) (hDx : 0 < Dx) (hwx : 0 < wx)
    (hne : Hd + wx - HL ≠ 0) (eHc : Hc = Sx * HL - gx * Dx) (eHd : Hd = HL + Dx) :
    ((Hd + wx) * Sx - Hc) ^ 2 / (Hd + wx - HL) = Sx ^ 2 * (Dx + wx) + 2 * Sx * gx * Dx + gx ^ 2 * Dx ^ 2 / (Dx + wx) := by
  subst eHd eHc
  field_simp
  ring

/-- The term that one ligand combination contributes to the rise of the d level equals exactly the second-order value lx²·Dx plus the two corrections wx·(Sx² − gx²) and wx²·gx²/(Dx + wx). -/
theorem level_rise_term_eq_second_order_plus_corrections (Sx gx Dx wx HL Hc Hd lx : ℝ) (hSx : 0 < Sx) (hgx : 0 < gx) (hDx : 0 < Dx) (hwx : 0 < wx)
    (hne : Hd + wx - HL ≠ 0) (eHc : Hc = Sx * HL - gx * Dx) (eHd : Hd = HL + Dx)
    (elx : lx = gx + Sx) :
    ((Hd + wx) * Sx - Hc) ^ 2 / (Hd + wx - HL) = lx ^ 2 * Dx + wx * (Sx ^ 2 - gx ^ 2) + wx ^ 2 * gx ^ 2 / (Dx + wx) := by
  subst elx eHd eHc
  field_simp
  ring

end AlgebraicStepsInTheSuganoShulman
